import Mathlib

/-!
# Fractional charge at corners and disclinations: orbital-counting identities

A two-dimensional insulator of spinless electrons (charge −e) has neutral square or hexagonal cells with fourfold or sixfold rotation symmetry. Ions sit symmetrically about cell centres. Filled Wannier orbitals sit at cell centres, at vertices (nb per vertex) and at side midpoints (nc per side).

A square or hexagonal flake has Ls cells along each edge. Its excess is its ionic charge, in units of e, minus its number of interior orbitals. Counting gives nb(2Ls − 1) + 2Ls·nc for the square and nb(6Ls − 4) + nc(6Ls − 3) for the hexagon. For the square, kk = (nb + nc)/2, an integer at zero polarisation.

A disclination joins m quarter sectors of the square lattice, so its Frank angle divided by 2π is 1 − m/4. The excesses and disclination charges (defined modulo e) are inputs; the theorems are algebraic identities between real numbers.
-/

open Real

namespace FractionalChargeAtCornersAndDisclinations

/-- The excess of a hexagonal flake, nb(6Ls − 4) + nc(6Ls − 3), equals 2nb + 3nc, the number of electrons per cell that sit on the cell's border, plus 6(Ls − 1)(nb + nc). -/
theorem hexagonal_flake_excess_eq_border_count_add_six_multiple (Ls nb nc : ℝ) (hLs : 0 < Ls) :
    nb * (6 * Ls - 4) + nc * (6 * Ls - 3) = 2 * nb + 3 * nc + 6 * (Ls - 1) * (nb + nc) := by
  ring

/-- On the square lattice, in units of e, the charge expression (1 − m/4)(nb + 2nc) for a disclination about a cell centre minus the expression −(1 − m/4)nb for one about a vertex equals (4 − m)(nb + nc)/2. -/
theorem cell_centred_minus_vertex_centred_disclination_charge (nb nc m : ℝ) (hm : 0 < m) :
    (1 - m / 4) * (nb + 2 * nc) + (1 - m / 4) * nb = (4 - m) * (nb + nc) / 2 := by
  ring

end FractionalChargeAtCornersAndDisclinations
